import Mathlib

/-!
# Mixed-ligand fraction in the exchange MA₂ + MB₂ ⇌ 2 MAB

In an ideal gas mixture, the complexes MA₂ and MB₂ exchange ligands according to MA₂ + MB₂ ⇌ 2 MAB, with equilibrium constant Kc. Every metal atom M carries two ligands, and every ligand is bound to a metal atom. A fraction x of all ligands is A, and q = x(1 − x). The equilibrium mole fraction of MAB among the complexes is 4q/(1 + √D), where D = 1 + 4q(4/Kc − 1).

For random placement, each of the two ligand sites is filled independently, with A at probability x. The polynomial (xt + 1 − x)² is then the generating function of the number of A ligands in a complex: the coefficient of tⁿ is the probability of n such ligands, and t is an auxiliary variable.
-/

open Real

namespace MixedLigandFractionInTheExchange

/-- The quantity D under the square root equals (1 − 2x)² + 16q/Kc. -/
theorem radicand_eq_sq_add_exchange_term (x Kc q D : ℝ) (hx : 0 < x) (hKc : 0 < Kc) (eq : q = x * (1 - x))
    (eD : D = 1 + 4 * q * (4 / Kc - 1)) :
    D = (1 - 2 * x) ^ 2 + 16 * q / Kc := by
  subst eD eq
  ring

/-- For an equilibrium constant of 4, the formula for the mole fraction of MAB gives the derivative at t = 0 of the generating function for random placement. This derivative is the probability that a complex has exactly one A ligand. -/
theorem mixed_fraction_at_four_eq_deriv_generating_function (x : ℝ) (hx : 0 < x) (hne : 1 + √(1 + 4 * (x * (1 - x)) * (4 / 4 - 1)) ≠ 0) :
    4 * (x * (1 - x)) / (1 + √(1 + 4 * (x * (1 - x)) * (4 / 4 - 1))) = deriv (fun t ↦ (x * t + 1 - x) ^ 2) 0 := by
  have hder : HasDerivAt (fun t ↦ (x * t + 1 - x) ^ 2) _ 0 :=
    ((((hasDerivAt_id' _).const_mul x).add_const 1).sub_const x).fun_pow 2
  rw [hder.deriv]
  simp
  ring

end MixedLigandFractionInTheExchange
